import Mathlib

/-!
# The Coulomb kernel as a superposition of Gaussians and the potential of a Gaussian density

In atomic units, the Coulomb kernel at distance r > 0 is 1/r = (2/√π) ∫₀^∞ exp(−t²r²) dt, where t > 0 is the inverse width of a Gaussian. With u = ln(rt), this becomes 1 = (2/√π) ∫ exp(u − exp(2u)) du over the real line. A truncated trapezoid rule in u approximates the kernel by a finite sum of Gaussians.

The potential of a model density proportional to exp(−p|x′|²), with exponent p > 0, is its convolution with the kernel. For each Gaussian of the kernel, this convolution factorises along the three Cartesian axes. Along one axis, x is the coordinate of the field point and xp that of the source point x′, both measured from the density's centre. The theorems are algebra and calculus steps of this construction.
-/

open Real

namespace TheCoulombKernelAsASuperposition

/-- The derivative with respect to u of exp(u − exp(2u)), the kernel's integrand on the logarithmic scale without its factor 2/√π, is (1 − 2 exp(2u)) times that same function. -/
theorem log_scale_integrand_derivative (u : ℝ) :
    deriv (fun u ↦ exp (u - exp (2 * u))) u = (1 - 2 * exp (2 * u)) * exp (u - exp (2 * u)) := by
  have hder : HasDerivAt (fun u ↦ exp (u - exp (2 * u))) _ u :=
    ((hasDerivAt_id' _).fun_sub ((hasDerivAt_id' _).const_mul 2).exp).exp
  rw [hder.deriv]
  ring

/-- Along one axis, the sum p·xp² + t²(x − xp)² of the negated exponents of the density and of a kernel Gaussian equals (p + t²) times the square of xp − t²x/(p + t²), plus the term p·t²x²/(p + t²), which is independent of the source coordinate xp. -/
theorem gaussian_convolution_complete_square (t p x xp : ℝ) (ht : 0 < t) (hp : 0 < p) :
    p * xp ^ 2 + t ^ 2 * (x - xp) ^ 2 = (p + t ^ 2) * (xp - t ^ 2 * x / (p + t ^ 2)) ^ 2 + p * t ^ 2 * x ^ 2 / (p + t ^ 2) := by
  field_simp
  ring

/-- The variable v = t√(p/(p + t²)), substituted in the integral for the potential of the Gaussian density, has the derivative dv/dt = (√(p/(p + t²)))³. -/
theorem potential_substitution_derivative (t p : ℝ) (ht : 0 < t) (hp : 0 < p) :
    deriv (fun t ↦ t * √(p / (p + t ^ 2))) t = (√(p / (p + t ^ 2))) ^ 3 := by
  have hder : HasDerivAt (fun t ↦ t * √(p / (p + t ^ 2))) _ t :=
    (hasDerivAt_id' _).fun_mul (((hasDerivAt_const _ p).fun_div (((hasDerivAt_id' _).fun_pow 2).const_add p) (by positivity)).sqrt (by positivity))
  rw [hder.deriv]
  grind

end TheCoulombKernelAsASuperposition
